import Mathlib

/-!
# Surface tension of a silicon melt with adsorbed oxygen

Dissolved oxygen adsorbs exothermically on a silicon melt, following a Langmuir isotherm with equilibrium constant K = k·exp(b/(r·t)). Here r is the gas constant, t the absolute temperature, k a constant prefactor and b minus the molar adsorption enthalpy. The saturation coverage is g, in moles per area. The oxygen-free surface tension is −c0·t up to an omitted constant, so its temperature slope is −c0. Oxygen changes the tension by −r·t·g·log(1 + K·activity).

The oxygen activity is a, except under silica saturation, where it is a·exp(−d/(r·t)) with constant prefactor a; d is the enthalpy of dissolving silica per mole of dissolved oxygen. K times the activity is xx at given activity a, xs under saturation, and x where it is the variable itself. hh stands for b/(r·t).
-/

open Real

namespace SurfaceTensionOfASiliconMelt

/-- At constant temperature, the derivative of the surface tension with respect to the logarithm of the oxygen activity is −r·t times the adsorbed amount g·xx/(1 + xx). This is the form of the Gibbs adsorption equation. -/
theorem surface_tension_derivative_log_activity (r t g b k a c0 xx : ℝ) (hr : 0 < r) (ht : 0 < t) (hg : 0 < g) (hb : 0 < b) (hk : 0 < k)
    (ha : 0 < a) (hc0 : 0 < c0) (exx : xx = k * a * exp (b / (r * t))) :
    a * deriv (fun a ↦ (-c0) * t - r * t * g * log (1 + k * a * exp (b / (r * t)))) a = (-r) * t * g * xx / (1 + xx) := by
  subst exx
  have hder : HasDerivAt (fun a ↦ (-c0) * t - r * t * g * log (1 + k * a * exp (b / (r * t)))) _ a :=
    ((((((hasDerivAt_id' _).const_mul k).mul_const (exp (b / (r * t)))).const_add 1).log (by positivity)).const_mul (r * t * g)).const_sub ((-c0) * t)
  rw [hder.deriv]
  ring

/-- At fixed oxygen activity, the temperature slope of the surface tension is the sum of the oxygen-free slope, a negative logarithmic term and a positive term from the change of the adsorption constant with temperature. -/
theorem surface_tension_temperature_slope_fixed_activity (r t g b k a c0 xx : ℝ) (hr : 0 < r) (ht : 0 < t) (hg : 0 < g) (hb : 0 < b) (hk : 0 < k)
    (ha : 0 < a) (hc0 : 0 < c0) (exx : xx = k * a * exp (b / (r * t))) :
    deriv (fun t ↦ (-c0) * t - r * t * g * log (1 + k * a * exp (b / (r * t)))) t = (-c0) - r * g * log (1 + xx) + g * b * xx / ((1 + xx) * t) := by
  subst exx
  have hder : HasDerivAt (fun t ↦ (-c0) * t - r * t * g * log (1 + k * a * exp (b / (r * t)))) _ t :=
    ((hasDerivAt_id' _).const_mul (-c0)).fun_sub ((((hasDerivAt_id' _).const_mul r).mul_const g).fun_mul (((((hasDerivAt_const _ b).fun_div ((hasDerivAt_id' _).const_mul r) (by positivity)).exp.const_mul (k * a)).const_add 1).log (by positivity)))
  rw [hder.deriv]
  field_simp
  ring

/-- The oxygen contribution to the temperature slope, divided by r·g, is differentiated with respect to the logarithm of x at fixed hh. The result is x·(hh − 1 − x)/(1 + x)². -/
theorem oxygen_slope_term_derivative_log_activity (x hh : ℝ) (hx : 0 < x) (hhh : 0 < hh) :
    x * deriv (fun x ↦ hh * x / (1 + x) - log (1 + x)) x = x * (hh - 1 - x) / (1 + x) ^ 2 := by
  have hder : HasDerivAt (fun x ↦ hh * x / (1 + x) - log (1 + x)) _ x :=
    (((hasDerivAt_id' _).const_mul hh).fun_div ((hasDerivAt_id' _).const_add 1) (by positivity)).fun_sub (((hasDerivAt_id' _).const_add 1).log (by positivity))
  rw [hder.deriv]
  field_simp
  ring

/-- When the oxygen activity follows silica saturation, the temperature slope of the surface tension has the same form as at fixed activity, with the adsorption enthalpy −b replaced by the sum d − b of the dissolution and adsorption enthalpies. -/
theorem surface_tension_temperature_slope_silica_saturation (r t g b k a d c0 xs : ℝ) (hr : 0 < r) (ht : 0 < t) (hg : 0 < g) (hb : 0 < b)
    (hk : 0 < k) (ha : 0 < a) (hd : 0 < d) (hc0 : 0 < c0)
    (exs : xs = k * a * exp ((b - d) / (r * t))) :
    deriv (fun t ↦ (-c0) * t - r * t * g * log (1 + k * a * exp ((b - d) / (r * t)))) t = (-c0) - r * g * log (1 + xs) - g * (d - b) * xs / ((1 + xs) * t) := by
  subst exs
  have hder : HasDerivAt (fun t ↦ (-c0) * t - r * t * g * log (1 + k * a * exp ((b - d) / (r * t)))) _ t :=
    ((hasDerivAt_id' _).const_mul (-c0)).fun_sub ((((hasDerivAt_id' _).const_mul r).mul_const g).fun_mul (((((hasDerivAt_const _ (b - d)).fun_div ((hasDerivAt_id' _).const_mul r) (by positivity)).exp.const_mul (k * a)).const_add 1).log (by positivity)))
  rw [hder.deriv]
  field_simp
  ring

end SurfaceTensionOfASiliconMelt
